import Mathlib

/-!
# Two-beam electron diffraction with anomalous absorption

Electrons of wavenumber Kw = 1/λ cross an absorbing crystal plate of thickness t at a small angle tht to atom planes of spacing 1/gg. Only the direct and diffracted beams are kept. With extinction distance ξ and anomalous absorption length ξ′, w = ξ·gg·(tht−gg/(2Kw)), Ww = √(1+w²), tau = πt/ξ and ep = ξ/ξ′; al is the absorption parameter, ph the fringe phase. Jb and Jg are the bright- and dark-field intensities for weak absorption, divided by their common damping factor. Without absorption, the Bloch wave with density minima on the planes has beam amplitudes proportional to (1, w−Ww).

Atoms of number density n shift the electron's phase by χ₀exp(−ρ²/(2b²)) at distance ρ and vibrate with variance u² per axis; uu = u²/b² and gb = 2π·gg·b. A second-order cumulant model gives 1/ξ′ as nχ₀²b²/2 times the function of uu differentiated below.
-/

open Real

namespace TwoBeamElectronDiffractionWithAnomalous

/-- The phase rate of the diffracted beam, −π(gg − Kw·tht)²/Kw, minus that of the direct beam, −π·Kw·tht², equals 2π·gg times the deviation of tht from the Bragg angle gg/(2Kw). -/
theorem phase_rate_difference_proportional_to_bragg_deviation (Kw gg tht : ℝ) (hKw : 0 < Kw) (hgg : 0 < gg) (htht : 0 < tht) :
    (-π) * (gg - Kw * tht) ^ 2 / Kw + π * Kw * tht ^ 2 = 2 * π * gg * (tht - gg / (2 * Kw)) := by
  field_simp
  ring

/-- Given the weak-absorption formulas for Jb and Jg, the total intensity of the two beams, divided by the common damping factor, is cosh al + (w/Ww)(sinh al − (al/ph) sin ph). -/
theorem sum_of_bright_and_dark_field_intensities (w ep tau Ww al ph Jb Jg : ℝ) (htau : 0 < tau) (hne : Ww ≠ 0) (hne1 : 2 * Ww ^ 2 ≠ 0)
    (hne2 : ph ≠ 0) (eWw : Ww = √(1 + w ^ 2)) (eal : al = 2 * tau * ep / Ww)
    (eph : ph = 2 * tau * Ww)
    (eJb : Jb = ((1 + 2 * w ^ 2) * cosh al + cos ph + 2 * w * Ww * (sinh al - al / ph * sin ph)) / (2 * Ww ^ 2))
    (eJg : Jg = (cosh al - cos ph) / (2 * Ww ^ 2)) :
    Jb + Jg = cosh al + w / Ww * (sinh al - al / ph * sin ph) := by
  subst eJg eJb eph eal eWw
  grind

/-- The weight 1/(1 + (w − Ww)²) with which the incident beam excites the Bloch wave (1, w − Ww) equals (1 + w/Ww)/2. -/
theorem excitation_weight_of_bloch_wave_with_minima_on_planes (w Ww : ℝ) (hne : 1 + (w - Ww) ^ 2 ≠ 0) (hne1 : Ww ≠ 0) (eWw : Ww = √(1 + w ^ 2)) :
    1 / (1 + (w - Ww) ^ 2) = (1 + w / Ww) / 2 := by
  subst eWw
  grind

/-- The coefficient (w − Ww)/(1 + (w − Ww)²) with which the Bloch wave (1, w − Ww) enters the diffracted beam equals −1/(2Ww). -/
theorem diffracted_beam_coefficient_of_bloch_wave_with_minima_on_planes (w Ww : ℝ) (hne : 1 + (w - Ww) ^ 2 ≠ 0) (hne1 : 2 * Ww ≠ 0) (eWw : Ww = √(1 + w ^ 2)) :
    (w - Ww) / (1 + (w - Ww) ^ 2) = (-1) / (2 * Ww) := by
  subst eWw
  grind

/-- The model's inverse anomalous absorption length 1/ξ′, in units of nχ₀²b²/2, has derivative (1 − y)·exp(−y) with respect to the scaled vibration variance uu at uu = 0, where y = gb²/4. -/
theorem anomalous_absorption_slope_at_zero_vibration (gb : ℝ) (hgb : 0 < gb) :
    deriv (fun uu ↦ exp ((-gb ^ 2) * (1 + uu) / 4) * (exp ((-gb ^ 2) * uu / 4) - 1 / (1 + uu))) 0 = (1 - gb ^ 2 / 4) * exp ((-gb ^ 2) / 4) := by
  have hder : HasDerivAt (fun uu ↦ exp ((-gb ^ 2) * (1 + uu) / 4) * (exp ((-gb ^ 2) * uu / 4) - 1 / (1 + uu))) _ 0 :=
    ((((hasDerivAt_id' _).const_add 1).const_mul (-gb ^ 2)).div_const 4).exp.fun_mul ((((hasDerivAt_id' _).const_mul (-gb ^ 2)).div_const 4).exp.fun_sub ((hasDerivAt_const _ 1).fun_div ((hasDerivAt_id' _).const_add 1) (by positivity)))
  rw [hder.deriv]
  simp
  ring

end TwoBeamElectronDiffractionWithAnomalous
